import Mathlib

/-!
# Hillock growth fed by a compressed thin layer

A round hillock of radius ra stands on a compressed metal film and grows as atoms reach its root through a thin feeding layer of thickness w. The compression in the layer, positive and taken as hydrostatic, is zero at the root and p0 at the outer radius rb; r is the distance from the hillock axis. The atomic volume is vol, the diffusivity in the layer is Dm, and th is the thermal energy kT. The chemical potential of an atom is a constant plus vol times the compression. Atoms drift along its gradient with mobility Dm/th, and there are 1/vol atoms per unit volume. The flow is radial and steady, and the compression profile is p0 · log(r/ra) / log(rb/ra), with the natural logarithm. Every arriving atom joins the hillock, which rises as a cylinder of constant radius.
-/

open Real

namespace HillockGrowthFedByACompressed

/-- The logarithmic compression profile vanishes at the root of the hillock, r = ra. -/
theorem compression_zero_at_root (ra rb p0 : ℝ) (hra : 0 < ra) (hrb : 0 < rb) (hp0 : 0 < p0) (hne : log (rb / ra) ≠ 0) :
    p0 * log (ra / ra) / log (rb / ra) = 0 := by
  norm_num

/-- At the outer radius, r = rb, the logarithmic profile takes the imposed compression p0. -/
theorem compression_at_outer_radius (ra rb p0 : ℝ) (hra : 0 < ra) (hrb : 0 < rb) (hp0 : 0 < p0) (hne : log (rb / ra) ≠ 0) :
    p0 * log (rb / ra) / log (rb / ra) = p0 := by
  field_simp

/-- For the logarithmic profile, the number of atoms driven inwards per unit time by the chemical potential gradient through a cylinder of radius r and height w is 2π · w · Dm · p0 / (th · log(rb/ra)). It is the same at every r. -/
theorem inward_atom_current_independent_of_radius (r ra rb p0 Dm w th vol : ℝ) (hr : 0 < r) (hra : 0 < ra) (hrb : 0 < rb) (hp0 : 0 < p0)
    (hDm : 0 < Dm) (hw : 0 < w) (hth : 0 < th) (hvol : 0 < vol) (hne : log (rb / ra) ≠ 0)
    (hne1 : th * log (rb / ra) ≠ 0) :
    2 * π * r * w * (1 / vol) * (Dm / th) * deriv (fun r ↦ vol * p0 * log (r / ra) / log (rb / ra)) r = 2 * π * w * Dm * p0 / (th * log (rb / ra)) := by
  have hder : HasDerivAt (fun r ↦ vol * p0 * log (r / ra) / log (rb / ra)) _ r :=
    ((((hasDerivAt_id' _).div_const ra).log (by positivity)).const_mul (vol * p0)).div_const (log (rb / ra))
  rw [hder.deriv]
  field_simp

/-- The atomic volume times the number of atoms arriving at the root per unit time, divided by the hillock's cross-section, gives the growth rate 2 · p0 · vol · w · Dm / (th · ra² · log(rb/ra)). -/
theorem hillock_growth_rate_from_root_current (ra rb p0 Dm w th vol : ℝ) (hra : 0 < ra) (hrb : 0 < rb) (hp0 : 0 < p0) (hDm : 0 < Dm)
    (hw : 0 < w) (hth : 0 < th) (hvol : 0 < vol) (hne : log (rb / ra) ≠ 0)
    (hne1 : th * ra ^ 2 * log (rb / ra) ≠ 0) :
    vol * (2 * π * ra * w * (Dm / th) * deriv (fun r ↦ p0 * log (r / ra) / log (rb / ra)) ra) / (π * ra ^ 2) = 2 * p0 * vol * w * Dm / (th * ra ^ 2 * log (rb / ra)) := by
  have hder : HasDerivAt (fun r ↦ p0 * log (r / ra) / log (rb / ra)) _ ra :=
    ((((hasDerivAt_id' _).div_const ra).log (by positivity)).const_mul p0).div_const (log (rb / ra))
  rw [hder.deriv]
  field_simp

/-- The geometric factor ra² · log(rb/ra) in the denominator of the growth rate has the derivative ra · (2 · log(rb/ra) − 1) with respect to the hillock radius ra at fixed rb. -/
theorem deriv_growth_rate_geometric_factor (ra rb : ℝ) (hra : 0 < ra) (hrb : 0 < rb) :
    deriv (fun ra ↦ ra ^ 2 * log (rb / ra)) ra = ra * (2 * log (rb / ra) - 1) := by
  have hder : HasDerivAt (fun ra ↦ ra ^ 2 * log (rb / ra)) _ ra :=
    ((hasDerivAt_id' _).fun_pow 2).fun_mul (((hasDerivAt_const _ rb).fun_div (hasDerivAt_id' _) (by positivity)).log (by positivity))
  rw [hder.deriv]
  field_simp
  ring

end HillockGrowthFedByACompressed
